import Mathlib

/-!
# Two thin metallic sheets: charge modes and the power law of the dispersion force

Two identical neutral metallic sheets of zero thickness lie parallel in vacuum, a distance D apart, at zero temperature. Their electrons respond linearly, locally and without loss, and the Coulomb interaction is instantaneous.

Q1 and Q2 are the amplitudes, on the two sheets, of one normalised charge-density wave of wave number q, and u = exp(−qD) is their coupling. Their electrostatic energy is (Q1² + Q2² + 2u·Q1·Q2)/(4ε₀q), with ε₀ the vacuum permittivity.

Summing the zero-point energies of the plasma modes gives an interaction energy per area proportional to −D^(−5/2), which is taken as given here. Ds is the separation D in a fixed unit of length, and −1/(√Ds)⁵ is this energy per area with its constant positive prefactor removed. The force per area is minus the derivative of the energy per area with respect to separation, negative for attraction.
-/

open Real

namespace TwoThinMetallicSheetsChargeModes

/-- For u > 0, the quadratic form Q1² + Q2² + 2u·Q1·Q2 of the electrostatic energy equals (1 + u) times the square of the in-phase amplitude (Q1 + Q2)/√2 plus (1 − u) times the square of the out-of-phase amplitude (Q1 − Q2)/√2. -/
theorem electrostatic_energy_diagonal_in_sum_and_difference_modes (Q1 Q2 u : ℝ) (hu : 0 < u) :
    (1 + u) * ((Q1 + Q2) / √2) ^ 2 + (1 - u) * ((Q1 - Q2) / √2) ^ 2 = Q1 ^ 2 + Q2 ^ 2 + 2 * u * Q1 * Q2 := by
  field_simp
  rw [Real.sq_sqrt (by positivity)]
  ring

/-- For the energy per area −Ds^(−5/2) at a separation Ds > 0, the force per area, minus the derivative with respect to Ds, equals 5/2 times the energy per area divided by Ds. -/
theorem force_eq_five_halves_energy_div_separation (Ds : ℝ) (hDs : 0 < Ds) :
    -deriv (fun Ds ↦ -(1 / (√Ds) ^ 5)) Ds = 5 / 2 * (-(1 / (√Ds) ^ 5)) / Ds := by
  have hder : HasDerivAt (fun Ds ↦ -(1 / (√Ds) ^ 5)) _ Ds :=
    ((hasDerivAt_const _ 1).fun_div (((hasDerivAt_id' _).sqrt (by positivity)).fun_pow 5) (by positivity)).fun_neg
  rw [hder.deriv]
  grind

end TwoThinMetallicSheetsChargeModes
